import Mathlib

/-!
# Cubic potential and barrier height of a phase qubit

A phase qubit is modelled as a current-biased Josephson junction without dissipation. Its phase difference φ has the potential −E_J(cos φ + sφ), where E_J is the Josephson energy and s < 1 is the bias current divided by the critical current. With θ = φ − π/2, the potential is replaced, up to a constant, by its cubic Taylor polynomial E_J[(1 − s)θ − θ³/6].

In the theorems, t0 = √(2(1 − s)), so that 1 − s = t0²/2. The polynomial has its local minimum at θ = −t0, with value −E_J·t0³/3, and q = θ + t0 is the phase displacement from this minimum.

Measuring energy in units of ħω, with ω the angular frequency of small oscillations, and setting x = q/ℓ, with ℓ the oscillator length, gives the potential x²/2 − gs·x³. Here gs = ℓ/(6·t0) is the dimensionless cubic coupling. The barrier top lies at x = 1/(3·gs).
-/

open Real

namespace CubicPotentialAndBarrierHeightOf

/-- For positive q and t0, the cubic potential in units of E_J, t0²θ/2 − θ³/6 with θ = q − t0, equals t0·q²/2 − q³/6 when measured from its value −t0³/3 at the bottom of the well. -/
theorem cubic_potential_measured_from_well_minimum (q t0 : ℝ) (hq : 0 < q) (ht0 : 0 < t0) :
    t0 ^ 2 * (q - t0) / 2 - (q - t0) ^ 3 / 6 + t0 ^ 3 / 3 = t0 * q ^ 2 / 2 - q ^ 3 / 6 := by
  ring

/-- For gs > 0, the potential x²/2 − gs·x³ takes the value 1/(54·gs²), in units of ħω, at x = 1/(3·gs), the position of the barrier top. -/
theorem cubic_potential_value_at_barrier_top (gs : ℝ) (hgs : 0 < gs) :
    (1 / (3 * gs)) ^ 2 / 2 - gs * (1 / (3 * gs)) ^ 3 = 1 / (54 * gs ^ 2) := by
  field_simp
  ring

end CubicPotentialAndBarrierHeightOf
